import Mathlib

/-!
# Lorentz–Lorenz porosity rule and coated-sphere models of a porous film

A statistically isotropic porous film is treated electrostatically, without free charge; permittivities are relative. Empty pores of volume fraction p lie in a linear, isotropic skeleton of permittivity s, and B = (s − 1)/(s + 2). For film permittivity k and b = (k − 1)/(k + 2), the Lorentz–Lorenz rule reads b = B(1 − p). In the skeleton, an electric field E produces the scaled polarisation u = (s − 1)E/3 and the Lorentz field E + u.

A coated sphere has a core of radius a and permittivity kc inside a concentric shell of outer radius Ro and permittivity km; f = (a/Ro)³. At distance r from the centre and angle ϑ from the applied field, the potential is taken as −E₁(r − g·a³/r²)cos ϑ in the shell and −E₁(1 − g)r·cos ϑ in the core, with amplitude E₁ and dipole coefficient g.
-/

open Real

namespace LorentzLorenzPorosityRuleAndCoated

/-- In the skeleton, the ratio of the scaled polarisation to the Lorentz field, ((s − 1)/3)/(1 + (s − 1)/3), equals (s − 1)/(s + 2). -/
theorem skeleton_polarisation_to_lorentz_field_ratio (s : ℝ) (hs : 0 < s) (hne : 1 + (s - 1) / 3 ≠ 0) :
    (s - 1) / 3 / (1 + (s - 1) / 3) = (s - 1) / (s + 2) := by
  grind

/-- For the depolarisation factors L = 0, 0, 1 of a flat slit, the sum of the three terms s/(s + L(1 − s)), multiplied by (1 − s)/(s + 2)², equals −(s − 1)/(s + 2). This value is −B, the slope in p of the Lorentz–Lorenz expression B(1 − p). -/
theorem slit_depolarisation_sum_gives_lorentz_lorenz_slope (s : ℝ) (hs : 0 < s) (hne : s + (1 - s) ≠ 0) :
    (1 - s) / (s + 2) ^ 2 * (2 + s / (s + (1 - s))) = (-(s - 1)) / (s + 2) := by
  field_simp
  ring

/-- With the dipole coefficient g = (kc − km)/(kc + 2km), km times the derivative of r − g·a³/r² with respect to r equals kc(1 − g) at r = a. The normal displacement is thus continuous at the core surface. -/
theorem normal_displacement_continuous_at_core_surface (a kc km : ℝ) (ha : 0 < a) (hkc : 0 < kc) (hkm : 0 < km) :
    km * deriv (fun r ↦ r - (kc - km) / (kc + 2 * km) * a ^ 3 / r ^ 2) a = kc * (1 - (kc - km) / (kc + 2 * km)) := by
  have hder : HasDerivAt (fun r ↦ r - (kc - km) / (kc + 2 * km) * a ^ 3 / r ^ 2) _ a :=
    (hasDerivAt_id' _).fun_sub ((hasDerivAt_const _ ((kc - km) / (kc + 2 * km) * a ^ 3)).fun_div ((hasDerivAt_id' _).fun_pow 2) (by positivity))
  rw [hder.deriv]
  field_simp
  ring

/-- For g > 0 and nonzero denominators, the permittivity that matches the shell potential at the outer surface, km·Ro·ψ′(Ro)/ψ(Ro) with ψ(r) = r − g·a³/r², equals km(1 + 2gf)/(1 − gf). -/
theorem coated_sphere_equivalent_permittivity (a Ro km g : ℝ) (ha : 0 < a) (hRo : 0 < Ro) (hkm : 0 < km) (hg : 0 < g)
    (hne : Ro - g * a ^ 3 / Ro ^ 2 ≠ 0) (hne1 : 1 - g * (a / Ro) ^ 3 ≠ 0) :
    km * Ro * deriv (fun r ↦ r - g * a ^ 3 / r ^ 2) Ro / (Ro - g * a ^ 3 / Ro ^ 2) = km * (1 + 2 * g * (a / Ro) ^ 3) / (1 - g * (a / Ro) ^ 3) := by
  have hder : HasDerivAt (fun r ↦ r - g * a ^ 3 / r ^ 2) _ Ro :=
    (hasDerivAt_id' _).fun_sub ((hasDerivAt_const _ (g * a ^ 3)).fun_div ((hasDerivAt_id' _).fun_pow 2) (by positivity))
  rw [hder.deriv]
  field_simp
  ring

/-- For skeleton cores in empty shells (km = 1, g = B, f = 1 − p), the coated-sphere permittivity k = (1 + 2B(1 − p))/(1 − B(1 − p)) satisfies (k − 1)/(k + 2) = B(1 − p), provided the denominators are nonzero. -/
theorem skeleton_cores_in_empty_shells_obey_lorentz_lorenz (B p : ℝ) (hB : 0 < B) (hp : 0 < p)
    (hne : (1 + 2 * B * (1 - p)) / (1 - B * (1 - p)) + 2 ≠ 0) (hne1 : 1 - B * (1 - p) ≠ 0) :
    ((1 + 2 * B * (1 - p)) / (1 - B * (1 - p)) - 1) / ((1 + 2 * B * (1 - p)) / (1 - B * (1 - p)) + 2) = B * (1 - p) := by
  field_simp
  ring

/-- For an empty core (kc = 1) in a shell with the skeleton permittivity km = (1 + 2B)/(1 − B), the dipole coefficient (kc − km)/(kc + 2km) equals −B/(1 + B). -/
theorem dipole_coefficient_of_empty_core_in_skeleton_shell (B : ℝ) (hB : 0 < B) (hne : 1 + 2 * ((1 + 2 * B) / (1 - B)) ≠ 0) (hne1 : 1 - B ≠ 0) :
    (1 - (1 + 2 * B) / (1 - B)) / (1 + 2 * ((1 + 2 * B) / (1 - B))) = (-B) / (1 + B) := by
  grind

/-- The expression B(1 − p)(1 + B)/(1 + B − 2pB²) for b of empty cores in skeleton shells equals the Lorentz–Lorenz term B(1 − p) plus the correction 2B³(1 − p)p/(1 + B − 2pB²), provided the denominator is nonzero. -/
theorem closed_pore_expression_is_lorentz_lorenz_plus_correction (B p : ℝ) (hB : 0 < B) (hp : 0 < p) (hne : 1 + B - 2 * p * B ^ 2 ≠ 0) :
    B * (1 - p) * (1 + B) / (1 + B - 2 * p * B ^ 2) = B * (1 - p) + 2 * B ^ 3 * (1 - p) * p / (1 + B - 2 * p * B ^ 2) := by
  grind

end LorentzLorenzPorosityRuleAndCoated
